import Mathlib

/-!
# Direction dependence of the Landau–Devonshire energy of a cubic ferroelectric

A uniform, stress-free, single-domain cubic ferroelectric has the polarisation components P1, P2, P3 along the cubic axes, all taken as positive. Its Landau–Devonshire energy density G is cut off at fourth order in the polarisation. The symbol iso is the sum of the squared components, which is the squared magnitude of the polarisation; four is the sum of their fourth powers, and mix is the sum of the products P1²P2², P2²P3² and P3²P1². In G, the coefficient of iso is −A, that of four is b, and that of mix is 2b + d, with A, b and d positive. Thus d is the amount by which the coefficient of mix exceeds 2b.
-/

open Real

namespace DirectionDependenceOfTheLandauDevonshire

/-- The energy density is the sum of a part that depends only on the magnitude of the polarisation, −A·iso + b·iso², and the anisotropic term d·mix. -/
theorem energy_eq_isotropic_part_add_anisotropic_part (P1 P2 P3 A b d four iso mix G : ℝ) (hP1 : 0 < P1) (hP2 : 0 < P2) (hP3 : 0 < P3)
    (hA : 0 < A) (hb : 0 < b) (hd : 0 < d) (efour : four = P1 ^ 4 + P2 ^ 4 + P3 ^ 4)
    (eiso : iso = P1 ^ 2 + P2 ^ 2 + P3 ^ 2)
    (emix : mix = P1 ^ 2 * P2 ^ 2 + P2 ^ 2 * P3 ^ 2 + P3 ^ 2 * P1 ^ 2)
    (eG : G = (-A) * iso + b * four + (2 * b + d) * mix) :
    G = (-A) * iso + b * iso ^ 2 + d * mix := by
  subst eG emix eiso efour
  ring

/-- The ratio mix/iso² equals 1/3 minus half the sum of the squared deviations of the squared direction cosines of the polarisation from 1/3. -/
theorem anisotropy_ratio_eq_third_sub_half_sum_sq_deviations (P1 P2 P3 iso mix : ℝ) (hP1 : 0 < P1) (hP2 : 0 < P2) (hP3 : 0 < P3)
    (eiso : iso = P1 ^ 2 + P2 ^ 2 + P3 ^ 2)
    (emix : mix = P1 ^ 2 * P2 ^ 2 + P2 ^ 2 * P3 ^ 2 + P3 ^ 2 * P1 ^ 2) :
    mix / iso ^ 2 = 1 / 3 - ((P1 ^ 2 / iso - 1 / 3) ^ 2 + (P2 ^ 2 / iso - 1 / 3) ^ 2 + (P3 ^ 2 / iso - 1 / 3) ^ 2) / 2 := by
  subst emix eiso
  field_simp
  ring

end DirectionDependenceOfTheLandauDevonshire
